import Mathlib

/-!
# Shunt susceptance and detuning slope of a lossless L-section

A load resistance R₀ is followed by a lossless series branch and then by a shunt capacitor, which makes the input real at the angular frequency ω₀. Q > 0 is the net series reactance at ω₀ divided by R₀. The shunt capacitor's susceptance at ω₀, multiplied by R₀, is Q/(1 + Q²).

The series branch consists of an inductor L and a capacitor, with λ = ω₀L/R₀. The detuning slope S is the modulus of the derivative of the input reflection coefficient with respect to ω/ω₀, taken at ω₀ with all elements held fixed. The reflection coefficient is referred to the input resistance at ω₀, R₀(1 + Q²). The slope formula S² = λ² − Q(2λ − Q)/(1 + Q²) is taken as given. If the series branch is an inductor alone, λ = Q.
-/

open Real

namespace ShuntSusceptanceAndDetuningSlopeOf

/-- The derivative of the normalised shunt susceptance Q/(1 + Q²) with respect to Q is (1 − Q²)/(1 + Q²)². -/
theorem deriv_normalized_shunt_susceptance (Q : ℝ) (hQ : 0 < Q) :
    deriv (fun Q ↦ Q / (1 + Q ^ 2)) Q = (1 - Q ^ 2) / (1 + Q ^ 2) ^ 2 := by
  have hder : HasDerivAt (fun Q ↦ Q / (1 + Q ^ 2)) _ Q :=
    (hasDerivAt_id' _).fun_div (((hasDerivAt_id' _).fun_pow 2).const_add 1) (by positivity)
  rw [hder.deriv]
  ring

/-- For a series branch that is an inductor alone (λ = Q), the expression for the squared detuning slope equals the square of Q²/√(1 + Q²). -/
theorem detuning_slope_sq_of_lone_inductor (Q : ℝ) (hQ : 0 < Q) :
    Q ^ 2 - Q * (2 * Q - Q) / (1 + Q ^ 2) = (Q ^ 2 / √(1 + Q ^ 2)) ^ 2 := by
  field_simp
  rw [Real.sq_sqrt (by positivity)]
  ring

end ShuntSusceptanceAndDetuningSlopeOf
